import Mathlib

/-!
# Ambipolar diffusion and collapse time of an ion track

An ion leaves a straight column of electron–hole pairs in a semiconductor with fully ionised donors of density Ns. The plasma is quasi-neutral, with hole density p and electron density p + Ns. Dn and Dp are the electron and hole diffusivities; the Einstein relation holds at temperature T. The coordinate x points radially inward, so g = dp/dx is positive; fluxes and the field E are counted along x. Further, fld = qE/(k_B T), den = Dn(p + Ns) + Dp·p, and Dfun = Dn·Dp(2p + Ns)/den is the ambipolar diffusivity.

For the collapse time, the diffusivity is a constant Dₐ and the initial pair density is Gaussian, with 1/e radius r₀ and K pairs per length. With X = K/Ns and A = πr₀², the axial density falls to Ns after (X − A)/(4πDₐ) if X > A. The factor f multiplies K.
-/

open Real

namespace AmbipolarDiffusionAndCollapseTimeOf

/-- With the field given by fld = (Dp − Dn)g/den, the electron flux from diffusion and drift equals −Dfun·g. -/
theorem electron_flux_eq_ambipolar_flux (Dn Dp p g Ns den Dfun fld : ℝ) (hDn : 0 < Dn) (hDp : 0 < Dp) (hp : 0 < p) (hg : 0 < g)
    (hNs : 0 < Ns) (eden : den = Dn * (p + Ns) + Dp * p)
    (eDfun : Dfun = Dn * Dp * (2 * p + Ns) / den) (efld : fld = (Dp - Dn) * g / den) :
    (-Dn) * g - Dn * (p + Ns) * fld = (-Dfun) * g := by
  subst efld eDfun eden
  field_simp
  ring

/-- With the same field, the hole flux from diffusion and drift also equals −Dfun·g. -/
theorem hole_flux_eq_ambipolar_flux (Dn Dp p g Ns den Dfun fld : ℝ) (hDn : 0 < Dn) (hDp : 0 < Dp) (hp : 0 < p) (hg : 0 < g)
    (hNs : 0 < Ns) (eden : den = Dn * (p + Ns) + Dp * p)
    (eDfun : Dfun = Dn * Dp * (2 * p + Ns) / den) (efld : fld = (Dp - Dn) * g / den) :
    (-Dp) * g + Dp * p * fld = (-Dfun) * g := by
  subst efld eDfun eden
  field_simp
  ring

/-- The derivative of the ambipolar diffusivity with respect to the hole density p is Dn·Dp·Ns(Dn − Dp)/den². -/
theorem deriv_ambipolar_diffusivity (Dn Dp p Ns den : ℝ) (hDn : 0 < Dn) (hDp : 0 < Dp) (hp : 0 < p) (hNs : 0 < Ns)
    (eden : den = Dn * (p + Ns) + Dp * p) :
    deriv (fun p ↦ Dn * Dp * (2 * p + Ns) / (Dn * (p + Ns) + Dp * p)) p = Dn * Dp * Ns * (Dn - Dp) / den ^ 2 := by
  subst eden
  have hder : HasDerivAt (fun p ↦ Dn * Dp * (2 * p + Ns) / (Dn * (p + Ns) + Dp * p)) _ p :=
    ((((hasDerivAt_id' _).const_mul 2).add_const Ns).const_mul (Dn * Dp)).fun_div ((((hasDerivAt_id' _).add_const Ns).const_mul Dn).fun_add ((hasDerivAt_id' _).const_mul Dp)) (by positivity)
  rw [hder.deriv]
  ring

/-- For X > A and fX > A, multiplying the number of pairs per length by f multiplies the collapse time by f + A(f − 1)/(X − A). -/
theorem collapse_time_ratio (f X A : ℝ) (hf : 0 < f) (hX : 0 < X) (hA : 0 < A) (hne : X - A ≠ 0) :
    (f * X - A) / (X - A) = f + A * (f - 1) / (X - A) := by
  field_simp
  ring

end AmbipolarDiffusionAndCollapseTimeOf
